import Mathlib

/-!
# Parabolic growth constant of a silicide layer

A planar layer of the line compound M_aSi_b grows between pure metal M and pure silicon by independent, uncorrelated diffusion under local equilibrium. Its squared thickness increases at the rate Ks = 2(G/kT)(DM/a + DS/b), taken as given here. G is the magnitude of the negative Gibbs energy of formation per formula unit, kT the thermal energy, and DM, DS the tracer diffusivities of metal and silicon, averaged over sg. The variable sg runs from 0 (metal interface) to 1 (silicon interface) and linearly parametrizes the chemical potentials per atom; mM0, mS0 are those of the pure elements. For constant diffusivities and growth from zero thickness, phis = (DM/a)/(DM/a + DS/b) is the layer fraction between the silicon and an inert marker starting at the original contact plane. D0 is the metal diffusivity at the metal interface, and lam = G/(a·kT).
-/

open Real

namespace ParabolicGrowthConstantOfASilicide

/-- For sg > 0, the chemical potentials mM0 − sg·G/a of the metal and mS0 − (1 − sg)·G/b of silicon, weighted by a and b, add up to a·mM0 + b·mS0 − G, the Gibbs energy of one formula unit. -/
theorem weighted_chemical_potentials_sum_to_compound_gibbs_energy (a b G mM0 mS0 sg : ℝ) (ha : 0 < a) (hb : 0 < b) (hG : 0 < G) (hsg : 0 < sg) :
    a * (mM0 - sg * G / a) + b * (mS0 - (1 - sg) * G / b) = a * mM0 + b * mS0 - G := by
  field_simp
  ring

/-- The formula for the growth constant gives the same value Ks when G is replaced by the energy per atom G/(a + b), and a and b by the atomic fractions a/(a + b) and b/(a + b). -/
theorem growth_constant_from_energy_per_atom_and_atomic_fractions (a b G kT DM DS Ks : ℝ) (ha : 0 < a) (hb : 0 < b) (hG : 0 < G) (hkT : 0 < kT)
    (hDM : 0 < DM) (hDS : 0 < DS) (eKs : Ks = 2 * (G / kT) * (DM / a + DS / b)) :
    2 * (G / (a + b)) / kT * (DM / (a / (a + b)) + DS / (b / (a + b))) = Ks := by
  subst eKs
  field_simp

/-- Replacing G by the energy per atom G/(a + b) while keeping a and b in the formula for the growth constant gives Ks/(a + b) instead of Ks. -/
theorem energy_per_atom_alone_divides_growth_constant_by_atom_count (a b G kT DM DS Ks : ℝ) (ha : 0 < a) (hb : 0 < b) (hG : 0 < G) (hkT : 0 < kT)
    (hDM : 0 < DM) (hDS : 0 < DS) (eKs : Ks = 2 * (G / kT) * (DM / a + DS / b)) :
    2 * (G / (a + b) / kT) * (DM / a + DS / b) = Ks / (a + b) := by
  subst eKs
  ring

/-- For immobile silicon and a metal diffusivity D0·exp(−lam·sg), take the growth constant 2·D0·(1 − exp(−lam)) from the averaged diffusivity as given. The constant computed with the metal-side value D0 instead is lam/(1 − exp(−lam)) times this value. -/
theorem growth_constant_ratio_metal_side_to_averaged_diffusivity (a G kT D0 lam : ℝ) (ha : 0 < a) (hG : 0 < G) (hkT : 0 < kT) (hD0 : 0 < D0)
    (hne : 2 * D0 * (1 - exp (-lam)) ≠ 0) (hne1 : 1 - exp (-lam) ≠ 0)
    (elam : lam = G / (a * kT)) :
    2 * (G / kT) * D0 / a / (2 * D0 * (1 - exp (-lam))) = lam / (1 - exp (-lam)) := by
  subst elam
  field_simp

/-- The metal tracer diffusivity follows from the growth constant and the marker fraction as DM = a·phis·Ks·kT/(2G). -/
theorem metal_diffusivity_from_growth_constant_and_marker (a b G kT DM DS Ks phis : ℝ) (ha : 0 < a) (hb : 0 < b) (hG : 0 < G) (hkT : 0 < kT)
    (hDM : 0 < DM) (hDS : 0 < DS) (eKs : Ks = 2 * (G / kT) * (DM / a + DS / b))
    (ephis : phis = DM / a / (DM / a + DS / b)) :
    a * phis * Ks * kT / (2 * G) = DM := by
  subst ephis eKs
  field_simp

/-- The silicon tracer diffusivity follows from the growth constant and the marker fraction as DS = b·(1 − phis)·Ks·kT/(2G). -/
theorem silicon_diffusivity_from_growth_constant_and_marker (a b G kT DM DS Ks phis : ℝ) (ha : 0 < a) (hb : 0 < b) (hG : 0 < G) (hkT : 0 < kT)
    (hDM : 0 < DM) (hDS : 0 < DS) (eKs : Ks = 2 * (G / kT) * (DM / a + DS / b))
    (ephis : phis = DM / a / (DM / a + DS / b)) :
    b * (1 - phis) * Ks * kT / (2 * G) = DS := by
  subst ephis eKs
  field_simp
  ring

/-- For a = 2 and b = 1, as in Co₂Si, the formula for the growth constant reduces to (G/kT)(DM + 2·DS). -/
theorem growth_constant_for_two_to_one_silicide (G kT DM DS : ℝ) (hG : 0 < G) (hkT : 0 < kT) (hDM : 0 < DM) (hDS : 0 < DS) :
    2 * (G / kT) * (DM / 2 + DS / 1) = G / kT * (DM + 2 * DS) := by
  ring

end ParabolicGrowthConstantOfASilicide
